import Mathlib

/-!
# Signal-to-noise crossover of an electron-multiplying CCD

A CCD pixel is read either directly or through a multiplication register of mean gain Gs > 1. The number of detected electrons per readout is Poisson distributed with mean N. Electrons multiply independently, and the output amplifier adds independent noise of standard deviation s, in electrons after the register, equal in both cases. There is no dark charge, charge loss or saturation.

Q is the excess noise factor as a ratio of variances: the mean square of the output from one electron, divided by Gs². In a register of identical stages, q is the probability that an electron creates one additional electron in a stage. Variances with multiplication are referred to the register input, that is, divided by Gs². mean1 is the derivative at z = 1 of the generating function of the output electron number, for geometrically distributed multiplication; z is its variable.
-/

open Real

namespace SignalToNoiseCrossoverOfAn

/-- For Poisson distributed input electrons and geometrically distributed multiplication, the derivative of the generating function at z = 1 gives a mean output of N·Gs electrons. -/
theorem mean_output_charge_from_generating_function (N Gs mean1 : ℝ) (hN : 0 < N) (hGs : 0 < Gs) (hne : Gs - (Gs - 1) * 1 ≠ 0)
    (emean1 : mean1 = deriv (fun z ↦ exp (N * (z / (Gs - (Gs - 1) * z) - 1))) 1) :
    mean1 = N * Gs := by
  subst emean1
  have hder : HasDerivAt (fun z ↦ exp (N * (z / (Gs - (Gs - 1) * z) - 1))) _ 1 :=
    ((((hasDerivAt_id' _).fun_div (((hasDerivAt_id' _).const_mul (Gs - 1)).const_sub Gs) (by positivity)).sub_const 1).const_mul N).exp
  rw [hder.deriv]
  norm_num

/-- The variance without multiplication minus the variance with it equals (Q − 1) times the distance of N below the crossover level s²(1 − 1/Gs²)/(Q − 1). -/
theorem variance_difference_factors_at_crossover (N s Gs Q : ℝ) (hN : 0 < N) (hs : 0 < s) (hGs : 0 < Gs) (hQ : 0 < Q) (hne : Q - 1 ≠ 0) :
    N + s ^ 2 - (Q * N + s ^ 2 / Gs ^ 2) = (Q - 1) * (s ^ 2 * (1 - 1 / Gs ^ 2) / (Q - 1) - N) := by
  field_simp
  ring

/-- The squared ratio of the signal-to-noise ratios with and without multiplication has the derivative −s²(Q − 1/Gs²)/(Q·N + s²/Gs²)² with respect to the mean signal N. -/
theorem deriv_squared_snr_ratio_wrt_signal (N s Gs Q : ℝ) (hN : 0 < N) (hs : 0 < s) (hGs : 0 < Gs) (hQ : 0 < Q) :
    deriv (fun N ↦ (N + s ^ 2) / (Q * N + s ^ 2 / Gs ^ 2)) N = (-s ^ 2) * (Q - 1 / Gs ^ 2) / (Q * N + s ^ 2 / Gs ^ 2) ^ 2 := by
  have hder : HasDerivAt (fun N ↦ (N + s ^ 2) / (Q * N + s ^ 2 / Gs ^ 2)) _ N :=
    ((hasDerivAt_id' _).add_const (s ^ 2)).fun_div (((hasDerivAt_id' _).const_mul Q).add_const (s ^ 2 / Gs ^ 2)) (by positivity)
  rw [hder.deriv]
  ring

/-- With the register's excess noise Q − 1 = (1 − q)/(1 + q)·(1 − 1/Gs), the crossover level becomes s²(1 + q)/(1 − q)·(1 + 1/Gs). -/
theorem crossover_level_for_register_of_identical_stages (s Gs q : ℝ) (hs : 0 < s) (hGs : 0 < Gs) (hq : 0 < q)
    (hne : (1 - q) / (1 + q) * (1 - 1 / Gs) ≠ 0) (hne1 : 1 - q ≠ 0) :
    s ^ 2 * (1 - 1 / Gs ^ 2) / ((1 - q) / (1 + q) * (1 - 1 / Gs)) = s ^ 2 * (1 + q) / (1 - q) * (1 + 1 / Gs) := by
  grind

/-- The variance without multiplication, N + s², exceeds 2N − N²/(4s²), the many-stage variance at the optimal gain 2s²/N for N < 2s², by (s − N/(2s))². -/
theorem variance_saving_at_optimal_gain_eq_square (N s : ℝ) (hN : 0 < N) (hs : 0 < s) :
    N + s ^ 2 - (2 * N - N ^ 2 / (4 * s ^ 2)) = (s - N / (2 * s)) ^ 2 := by
  field_simp
  ring

end SignalToNoiseCrossoverOfAn
